import Mathlib

/-!
# Force and energy of a spring-mounted plate facing a nonuniformly charged electret

A grounded plate of area As on a spring of stiffness ks faces, across a gap u, a charged film (thickness d, relative permittivity εr) on an electrode at bias Vb. e0 is the vacuum permittivity, ds = d/εr, hs is the relaxed gap plus ds, and xi is the displacement toward the film divided by hs. The fixed surface charge density σ defines the voltage Ve = σ·ds/e0, with area mean Mv. Edge fields are omitted.

In the force balance, fields are assumed normal to the plate, and sv is the standard deviation of Ve.

In the energy functional of field and source, Ve is periodic and expanded in complex modes exp(iq·r), with q and −q counted separately. There sv is the modulus of one coefficient with q ≠ 0, aq = tanh(|q|u)/|q| and bq = tanh(|q|d)/(εr|q|).
-/

open Real

namespace ForceAndEnergyOfASpring

/-- The attraction e0·As·((Vb + Mv)² + sv²)/(2(hs − hs·xi)²) equals ks·hs·λ/(1 − xi)². Here λ = (4/27)·((Vb + Mv)² + sv²)/V_PI² and V_PI² = 8·ks·hs³/(27·e0·As). -/
theorem attraction_in_scaled_form (e0 ks hs As sv Vb Mv xi : ℝ) (he0 : 0 < e0) (hks : 0 < ks) (hhs : 0 < hs) (hAs : 0 < As)
    (hsv : 0 < sv) (hxi : 0 < xi) (hne : 2 * (hs - hs * xi) ^ 2 ≠ 0)
    (hne1 : (1 - xi) ^ 2 ≠ 0) :
    e0 * As * ((Vb + Mv) ^ 2 + sv ^ 2) / (2 * (hs - hs * xi) ^ 2) = ks * hs * (4 / 27) * ((Vb + Mv) ^ 2 + sv ^ 2) / (8 * ks * hs ^ 3 / (27 * e0 * As)) / (1 - xi) ^ 2 := by
  field_simp
  ring

/-- For xi > 0, the left side of the scaled force balance xi·(1 − xi)² = λ has derivative (1 − xi)(1 − 3·xi) with respect to xi. -/
theorem derivative_of_force_balance_cubic (xi : ℝ) (hxi : 0 < xi) :
    deriv (fun xi ↦ xi * (1 - xi) ^ 2) xi = (1 - xi) * (1 - 3 * xi) := by
  have hder : HasDerivAt (fun xi ↦ xi * (1 - xi) ^ 2) _ xi :=
    (hasDerivAt_id' _).fun_mul (((hasDerivAt_id' _).const_sub 1).fun_pow 2)
  rw [hder.deriv]
  ring

/-- At the mean film-surface potential p0 = (Vb + Mv)·u/(u + ds), the uniform part of the energy functional divided by e0·As, namely Mv·p0/ds − p0²/(2u) − (p0 − Vb)²/(2·ds), equals (2·Vb·Mv + Mv²)/(2·ds) − (Vb + Mv)²/(2(u + ds)). -/
theorem uniform_part_of_energy_functional_value (u ds Vb Mv : ℝ) (hu : 0 < u) (hds : 0 < ds) :
    Mv * ((Vb + Mv) * u / (u + ds)) / ds - ((Vb + Mv) * u / (u + ds)) ^ 2 / (2 * u) - ((Vb + Mv) * u / (u + ds) - Vb) ^ 2 / (2 * ds) = (2 * Vb * Mv + Mv ^ 2) / (2 * ds) - (Vb + Mv) ^ 2 / (2 * (u + ds)) := by
  field_simp
  ring

/-- At the mean film-surface potential p0 = (Vb + Mv)·u/(u + ds), take the energy of the uniform field in gap and film, minus Vb times the back-electrode charge e0·As·(Vb − p0)/ds. Divided by e0·As, this equals (2·Vb·Mv + Mv²)/(2·ds) − (Vb + Mv)²/(2(u + ds)). -/
theorem uniform_field_energy_minus_source_work_value (u ds Vb Mv : ℝ) (hu : 0 < u) (hds : 0 < ds) :
    ((Vb + Mv) * u / (u + ds)) ^ 2 / (2 * u) + ((Vb + Mv) * u / (u + ds) - Vb) ^ 2 / (2 * ds) - Vb * (Vb - (Vb + Mv) * u / (u + ds)) / ds = (2 * Vb * Mv + Mv ^ 2) / (2 * ds) - (Vb + Mv) ^ 2 / (2 * (u + ds)) := by
  field_simp
  ring

/-- Let the coefficient of exp(iq·r) in the film-surface potential be in phase with that in Ve and have modulus p = sv·aq·bq/(ds·(aq + bq)). Then the term of this single wavevector q in the energy functional divided by e0·As, namely sv·p/ds − (1/aq + 1/bq)·p²/2, equals (sv²/(2·ds²))·(bq − bq²/(aq + bq)). -/
theorem single_wavevector_energy_term_value (sv ds aq bq : ℝ) (hsv : 0 < sv) (hds : 0 < ds) (haq : 0 < aq) (hbq : 0 < bq) :
    sv * (sv * aq * bq / (ds * (aq + bq))) / ds - (1 / aq + 1 / bq) * (sv * aq * bq / (ds * (aq + bq))) ^ 2 / 2 = sv ^ 2 / (2 * ds ^ 2) * (bq - bq ^ 2 / (aq + bq)) := by
  field_simp
  ring

end ForceAndEnergyOfASpring
